import Mathlib

/-!
# The driven Kerr cavity: steady-state weights and the mean-field curve

A bosonic mode with Kerr interaction U > 0 is driven coherently with amplitude F at detuning Δ (drive minus mode frequency), in the rotating-wave approximation. It loses quanta at rate κ to a Markovian reservoir at zero temperature. The dimensionless parameters are Ns = κ/U, ds = Δ/κ and y = |F|²/(Ns·κ²), all taken positive here.

The Drummond–Walls steady state defines weights w(s) on integers s ≥ 0, and the mean occupation is half the mean of s. Successive weights have the ratio w(s+1)/w(s) = 8|f|²/((s+1)|p+s|²), where f = F/U and p = −2·Ns·ds − i·Ns, so that |f|² = Ns³·y. The theorems treat s as real.

The variable x is the scaled occupation. In mean-field theory it is the occupation divided by Ns and obeys h(x) = y, with h(x) = x((x − ds)² + 1/4). In the weights it corresponds to s/(2·Ns).
-/

open Real

namespace TheDrivenKerrCavitySteadyState

/-- The ratio of successive steady-state weights, 8·Ns³·y/((s+1)((s − 2·Ns·ds)² + Ns²)), equals y/((x + 1/(2·Ns))((x − ds)² + 1/4)) with x = s/(2·Ns), provided both denominators are nonzero. -/
theorem weight_ratio_in_scaled_occupation (s y ds Ns : ℝ) (hy : 0 < y) (hds : 0 < ds) (hNs : 0 < Ns)
    (hne : (s + 1) * ((s - 2 * Ns * ds) ^ 2 + Ns ^ 2) ≠ 0)
    (hne1 : (s / (2 * Ns) + 1 / (2 * Ns)) * ((s / (2 * Ns) - ds) ^ 2 + 1 / 4) ≠ 0) :
    8 * Ns ^ 3 * y / ((s + 1) * ((s - 2 * Ns * ds) ^ 2 + Ns ^ 2)) = y / ((s / (2 * Ns) + 1 / (2 * Ns)) * ((s / (2 * Ns) - ds) ^ 2 + 1 / 4)) := by
  field_simp
  ring

/-- For positive scaled occupation x and positive detuning ds, the mean-field curve h(x) = x((x − ds)² + 1/4) has the derivative 3x² − 4·ds·x + ds² + 1/4 with respect to x. -/
theorem derivative_of_mean_field_curve (x ds : ℝ) (hx : 0 < x) (hds : 0 < ds) :
    deriv (fun x ↦ x * ((x - ds) ^ 2 + 1 / 4)) x = 3 * x ^ 2 - 4 * ds * x + ds ^ 2 + 1 / 4 := by
  have hder : HasDerivAt (fun x ↦ x * ((x - ds) ^ 2 + 1 / 4)) _ x :=
    (hasDerivAt_id' _).fun_mul ((((hasDerivAt_id' _).sub_const ds).fun_pow 2).add_const (1 / 4))
  rw [hder.deriv]
  ring

end TheDrivenKerrCavitySteadyState
